import Mathlib

/-!
# Floating-gate ring: derivatives of the geometric quotient G that links coupling ratios to the outer radius

A floating-gate ring surrounds a cylindrical channel. The control gate faces its outer wall and both flat faces across one homogeneous dielectric. Conductors are equipotentials, fields are radial in cylindrical gaps and axial in flat gaps, and fringes are neglected. At ring height h, the coupling ratio α (ring voltage change per control-gate voltage change, at fixed ring charge and channel potential) obeys y = α/(1−α) = A + B/h. The quotient G = B/A depends on geometry alone, and two rings differing only in height determine it.

In the first theorem, x is the ring's outer radius, p its inner radius, u the thickness of that dielectric, and G = (x²−p²)·log(1+u/x)/u.

In the other two, p and q are the heights of the first and second ring, u and v their respective values of y, and G = pq(u−v)/(qv−pu).
-/

open Real

namespace FloatingGateRingDerivativesOfThe

/-- For positive inner radius p, dielectric thickness u and outer radius x, the derivative of G = (x²−p²)·log(1+u/x)/u with respect to x is [2x·log(1+u/x) − (x²−p²)u/(x(x+u))]/u. -/
theorem deriv_geometric_quotient_wrt_outer_radius (p u x : ℝ) (hp : 0 < p) (hu : 0 < u) (hx : 0 < x) :
    deriv (fun x ↦ (x ^ 2 - p ^ 2) * log (1 + u / x) / u) x = (2 * x * log (1 + u / x) - (x ^ 2 - p ^ 2) * u / (x * (x + u))) / u := by
  have hder : HasDerivAt (fun x ↦ (x ^ 2 - p ^ 2) * log (1 + u / x) / u) _ x :=
    ((((hasDerivAt_id' _).fun_pow 2).sub_const (p ^ 2)).fun_mul ((((hasDerivAt_const _ u).fun_div (hasDerivAt_id' _) (by positivity)).const_add 1).log (by positivity))).div_const u
  rw [hder.deriv]
  field_simp
  ring

/-- For positive heights p, q and positive values u, v of y = α/(1−α) with qv−pu ≠ 0, the partial derivative of G = pq(u−v)/(qv−pu) with respect to the first ring's value u is pq(q−p)v/(qv−pu)². -/
theorem deriv_geometric_quotient_wrt_first_ring_y (p q u v : ℝ) (hp : 0 < p) (hq : 0 < q) (hu : 0 < u) (hv : 0 < v)
    (hne : q * v - p * u ≠ 0) (hne1 : (q * v - p * u) ^ 2 ≠ 0) :
    deriv (fun u ↦ p * q * (u - v) / (q * v - p * u)) u = p * q * (q - p) * v / (q * v - p * u) ^ 2 := by
  have hder : HasDerivAt (fun u ↦ p * q * (u - v) / (q * v - p * u)) _ u :=
    (((hasDerivAt_id' _).sub_const v).const_mul (p * q)).fun_div (((hasDerivAt_id' _).const_mul p).const_sub (q * v)) hne
  rw [hder.deriv]
  ring

/-- For positive heights p, q and positive values u, v of y = α/(1−α) with qv−pu ≠ 0, the partial derivative of G = pq(u−v)/(qv−pu) with respect to the second ring's value v is −pq(q−p)u/(qv−pu)². -/
theorem deriv_geometric_quotient_wrt_second_ring_y (p q u v : ℝ) (hp : 0 < p) (hq : 0 < q) (hu : 0 < u) (hv : 0 < v)
    (hne : q * v - p * u ≠ 0) (hne1 : (q * v - p * u) ^ 2 ≠ 0) :
    deriv (fun v ↦ p * q * (u - v) / (q * v - p * u)) v = (-p) * q * (q - p) * u / (q * v - p * u) ^ 2 := by
  have hder : HasDerivAt (fun v ↦ p * q * (u - v) / (q * v - p * u)) _ v :=
    (((hasDerivAt_id' _).const_sub u).const_mul (p * q)).fun_div (((hasDerivAt_id' _).const_mul q).sub_const (p * u)) hne
  rw [hder.deriv]
  ring

end FloatingGateRingDerivativesOfThe
